import Mathlib

/-!
# Second-order perturbation theory in action-angle variables: a first-order generator and the anharmonic oscillator

A Hamiltonian h+εV in angle-action variables is treated perturbatively.

In a two-mode example, t1, t2 are angles, y1, y2 positive actions, and w1=1+y1+y2, w2=1+y1 the unperturbed frequencies. The perturbation V is vv=2f·cos(2·t1+t2), with Fourier coefficient f=y1·y2.

For the anharmonic oscillator H=(w/2)(P²+Q²)+ε(al·Q³+be·Q⁴), w is the harmonic angular frequency, al and be are the cubic and quartic coefficients, hb is ħ, and y=ħ(n+½) is the action of level n; all five are positive. The squared matrix elements of al·Q³+be·Q⁴, as functions of the midpoint action y±k·hb/2, are taken as given. For k=1,2,3,4, the quantities d1, d2, d3, d4 are the squared element for n→n+k minus that for n→n−k. The Rayleigh–Schrödinger sum for the ε² coefficient of the energy is rs, and rstext is its closed form.
-/

open Real

namespace SecondOrderPerturbationTheoryInAction

/-- In the two-mode example, the generator χ₁ = 2·y1·y2·sin(2·t1 + t2)/(2·w1 + w2) satisfies the first-order equation vv = w1·∂χ₁/∂t1 + w2·∂χ₁/∂t2. -/
theorem generator_solves_first_order_equation_in_two_mode_example (t1 t2 y1 y2 f vv w1 w2 : ℝ) (hy1 : 0 < y1) (hy2 : 0 < y2) (ef : f = y1 * y2)
    (evv : vv = 2 * f * cos (2 * t1 + t2)) (ew1 : w1 = 1 + y1 + y2) (ew2 : w2 = 1 + y1) :
    vv = w1 * deriv (fun t1 ↦ 2 * (y1 * y2) * sin (2 * t1 + t2) / (2 * (1 + y1 + y2) + (1 + y1))) t1 + w2 * deriv (fun t2 ↦ 2 * (y1 * y2) * sin (2 * t1 + t2) / (2 * (1 + y1 + y2) + (1 + y1))) t2 := by
  subst ew2 ew1 evv ef
  have hder1 : HasDerivAt (fun t1 ↦ 2 * (y1 * y2) * sin (2 * t1 + t2) / (2 * (1 + y1 + y2) + (1 + y1))) _ t1 :=
    ((((hasDerivAt_id' _).const_mul 2).add_const t2).sin.const_mul (2 * (y1 * y2))).div_const (2 * (1 + y1 + y2) + (1 + y1))
  have hder2 : HasDerivAt (fun t2 ↦ 2 * (y1 * y2) * sin (2 * t1 + t2) / (2 * (1 + y1 + y2) + (1 + y1))) _ t2 :=
    (((hasDerivAt_id' _).const_add (2 * t1)).sin.const_mul (2 * (y1 * y2))).div_const (2 * (1 + y1 + y2) + (1 + y1))
  rw [hder1.deriv, hder2.deriv]
  field_simp

/-- With the given squared matrix elements of the cubic and quartic perturbation, the second-order Rayleigh–Schrödinger sum −(d1 + d2/2 + d3/3 + d4/4)/(hb·w) equals −[al²·((15/4)·y² + (7/16)·hb²) + be²·((17/4)·y³ + (67/16)·hb²·y)]/w. -/
theorem anharmonic_oscillator_second_order_sum_closed_form (y hb w al be d1 d2 d3 d4 rs rstext : ℝ) (hy : 0 < y) (hhb : 0 < hb) (hw : 0 < w)
    (hal : 0 < al) (hbe : 0 < be)
    (ed1 : d1 = 9 / 8 * al ^ 2 * (y + hb / 2) ^ 3 - 9 / 8 * al ^ 2 * (y - hb / 2) ^ 3)
    (ed2 : d2 = be ^ 2 * (y + hb) ^ 2 * ((y + hb) ^ 2 - hb ^ 2 / 4) - be ^ 2 * (y - hb) ^ 2 * ((y - hb) ^ 2 - hb ^ 2 / 4))
    (ed3 : d3 = al ^ 2 * (y + 3 * hb / 2) * ((y + 3 * hb / 2) ^ 2 - hb ^ 2) / 8 - al ^ 2 * (y - 3 * hb / 2) * ((y - 3 * hb / 2) ^ 2 - hb ^ 2) / 8)
    (ed4 : d4 = be ^ 2 * ((y + 2 * hb) ^ 2 - hb ^ 2 / 4) * ((y + 2 * hb) ^ 2 - 9 * hb ^ 2 / 4) / 16 - be ^ 2 * ((y - 2 * hb) ^ 2 - hb ^ 2 / 4) * ((y - 2 * hb) ^ 2 - 9 * hb ^ 2 / 4) / 16)
    (ers : rs = (-(d1 + d2 / 2 + d3 / 3 + d4 / 4)) / (hb * w))
    (erstext : rstext = (-(al ^ 2 * (15 / 4 * y ^ 2 + 7 / 16 * hb ^ 2) + be ^ 2 * (17 / 4 * y ^ 3 + 67 / 16 * hb ^ 2 * y))) / w) :
    rs = rstext := by
  subst erstext ers ed4 ed3 ed2 ed1
  field_simp
  ring

end SecondOrderPerturbationTheoryInAction
